import Mathlib

/-!
# Splitting of the capacitance peak of amphoteric interface traps

A silicon–dielectric interface carries N identical, non-interacting centres per area, in equilibrium at temperature T and Fermi level E_F. Each holds 0, 1 or 2 electrons, with fixed energies 0, E₁, 2E₁+U and degeneracies 1, 2, 1; U is the correlation energy. The quasi-static trap capacitance is (q²N/kT)·f, with q the elementary charge, k Boltzmann's constant and f = (1 + a cosh x)/(a + cosh x)² the reduced capacitance.

Here x = (E_F−E₁−U/2)/(kT) is the reduced Fermi level, y = cosh x, and both a and b denote the correlation parameter exp(U/(2kT)). At the midpoint x = 0, f equals 1/(1+b). For b > 2, f has two peaks of height b²/(4(b²−1)), located at cosh x = b−2/b. The theorems take these expressions as given.
-/

open Real

namespace SplittingOfTheCapacitancePeakOf

/-- For positive a and y, the reduced capacitance (1 + ay)/(a + y)² has the derivative (a² − 2 − ay)/(a + y)³ with respect to y. -/
theorem reduced_capacitance_deriv_wrt_cosh (a y : ℝ) (ha : 0 < a) (hy : 0 < y) :
    deriv (fun y ↦ (1 + a * y) / (a + y) ^ 2) y = (a ^ 2 - 2 - a * y) / (a + y) ^ 3 := by
  have hder : HasDerivAt (fun y ↦ (1 + a * y) / (a + y) ^ 2) _ y :=
    (((hasDerivAt_id' _).const_mul a).const_add 1).fun_div (((hasDerivAt_id' _).const_add a).fun_pow 2) (by positivity)
  rw [hder.deriv]
  field_simp
  ring

/-- For a > 0, the slope of the reduced capacitance with respect to the reduced Fermi level x is a sinh x · (a − 2/a − cosh x)/(a + cosh x)³. -/
theorem reduced_capacitance_deriv_wrt_fermi_level (x a : ℝ) (ha : 0 < a) :
    deriv (fun x ↦ (1 + a * cosh x) / (a + cosh x) ^ 2) x = a * sinh x * (a - 2 / a - cosh x) / (a + cosh x) ^ 3 := by
  have hder : HasDerivAt (fun x ↦ (1 + a * cosh x) / (a + cosh x) ^ 2) _ x :=
    (((hasDerivAt_id' _).cosh.const_mul a).const_add 1).fun_div (((hasDerivAt_id' _).cosh.const_add a).fun_pow 2) (by positivity)
  rw [hder.deriv]
  field_simp
  ring

/-- For a > 0, the quantity a − 2/a, which is the value of cosh x at the split peaks when they exist, minus 1 equals (a − 2)(a + 1)/a. -/
theorem peak_condition_minus_one_factorization (a : ℝ) (ha : 0 < a) :
    a - 2 / a - 1 = (a - 2) * (a + 1) / a := by
  field_simp
  ring

/-- For positive b ≠ 1, the midpoint value 1/(1 + b) divided by b²/(4(b² − 1)) equals 4(b − 1)/b². For b > 2 this is the ratio of the midpoint capacitance to the height of the split peaks. -/
theorem midpoint_to_peak_height_ratio (b : ℝ) (hb : 0 < b) (hne : b ^ 2 / (4 * (b ^ 2 - 1)) ≠ 0) (hne1 : 4 * (b ^ 2 - 1) ≠ 0) :
    1 / (1 + b) / (b ^ 2 / (4 * (b ^ 2 - 1))) = 4 * (b - 1) / b ^ 2 := by
  field_simp
  ring

/-- For b > 0, the expression 1 − 4(b − 1)/b², which for b > 2 is the fractional dip between the two capacitance peaks, equals (1 − 2/b)². -/
theorem fractional_dip_is_perfect_square (b : ℝ) (hb : 0 < b) :
    1 - 4 * (b - 1) / b ^ 2 = (1 - 2 / b) ^ 2 := by
  field_simp
  ring

end SplittingOfTheCapacitancePeakOf
